import Mathlib

/-!
# Shifted energy denominators in an intermediate Hamiltonian

The basis of a finite Hermitian Hamiltonian H = H₀ + V, with H₀ diagonal, is divided into main, buffer and outer states. P projects onto the main and buffer states, and X maps these to the outer states. The wave operator is Ω = P + X, and the intermediate Hamiltonian is H_I = PHΩ.

The main states have unperturbed energy E₀ = u. A buffer state p has ε_p = u + d and an outer state q has ε_q = u + w, so d and w are gaps above E₀. Their coupling V_qp is v. With an energy shift s, one chooses X_qp = v/(E₀ − s − ε_q). To first order in V, the Bloch-equation residual R = HΩ − ΩH_I has the element R_qp = v + (ε_q − ε_p)X_qp. The theorems take u, d, w, v and s real and positive.
-/

open Real

namespace ShiftedEnergyDenominatorsInAnIntermediate

/-- With the shifted denominator, the first-order residual v + (ε_q − ε_p)X_qp between a buffer state and an outer state equals −Δ_p X_qp, where Δ_p = ε_p − E₀ + s. -/
theorem first_order_buffer_residual_of_shifted_denominator (v d u w s : ℝ) (hv : 0 < v) (hd : 0 < d) (hu : 0 < u) (hw : 0 < w) (hs : 0 < s)
    (hne : u - s - (u + w) ≠ 0) :
    v + (u + w - (u + d)) * v / (u - s - (u + w)) = (-(u + d - u + s)) * v / (u - s - (u + w)) := by
  field_simp
  ring

/-- The derivative with respect to the shift s of the outer state's resolvent element 1/(E₀ − s − ε_q) is its square, 1/(E₀ − s − ε_q)². -/
theorem shift_derivative_of_resolvent_element_eq_its_square (u w s : ℝ) (hu : 0 < u) (hw : 0 < w) (hs : 0 < s) (hne : u - s - (u + w) ≠ 0)
    (hne1 : (u - s - (u + w)) ^ 2 ≠ 0) :
    deriv (fun s ↦ 1 / (u - s - (u + w))) s = 1 / (u - s - (u + w)) ^ 2 := by
  have hder : HasDerivAt (fun s ↦ 1 / (u - s - (u + w))) _ s :=
    (hasDerivAt_const _ 1).fun_div (((hasDerivAt_id' _).const_sub u).sub_const (u + w)) hne
  rw [hder.deriv]
  ring

end ShiftedEnergyDenominatorsInAnIntermediate
